import Mathlib

/-!
# Source terms of the perturbation equations for a hydrogenic ion in an electric field

A hydrogenic ion (nuclear charge Z, 1s state ψ₀, atomic units) is in a static uniform field F. With lengths multiplied by Z, the Hamiltonian divided by Z² is −½∇² − 1/r + λz, where λ = F/Z³. Here r is the scaled electron–nucleus distance, z = rx, and x = cos θ, with θ measured from the field direction.

Writing the order-λⁿ wave function as fₙψ₀ gives Df₂ = ε₂ − zf₁ and Df₃ = −zf₂ + ε₂f₁, where D = −½∇² + ∂/∂r. The right sides are the source terms. The second-order energy coefficient ε₂ = −9/4 and the functions f₁, f₂ (written f1, f2) are taken as given.

P2 and P3 are Legendre polynomials in x. In f2, u is the s part and w multiplies P2. In the third-order source, sig1 multiplies x and sig3 multiplies P3.
-/

open Real

namespace SourceTermsOfThePerturbationEquations

/-- For f1 = −(r + r²/2)x, the second-order source −9/4 − z·f1 is the sum of the s part −9/4 + r²/3 + r³/6 and the d part (2r²/3 + r³/3)·P2. -/
theorem second_order_source_splits_into_s_and_d_parts (r x P2 f1 : ℝ) (hr : 0 < r) (eP2 : P2 = (3 * x ^ 2 - 1) / 2)
    (ef1 : f1 = (-(r + r ^ 2 / 2)) * x) :
    (-9) / 4 - r * x * f1 = (-9) / 4 + r ^ 2 / 3 + r ^ 3 / 6 + (2 * r ^ 2 / 3 + r ^ 3 / 3) * P2 := by
  subst ef1 eP2
  ring

/-- The Legendre polynomials satisfy cos θ · P2 = (2 cos θ + 3·P3)/5. -/
theorem cos_mul_legendre_two_recurrence (x P2 P3 : ℝ) (eP2 : P2 = (3 * x ^ 2 - 1) / 2) (eP3 : P3 = (5 * x ^ 3 - 3 * x) / 2) :
    x * P2 = (2 * x + 3 * P3) / 5 := by
  subst eP3 eP2
  ring

/-- For the given f1 and f2 = u + w·P2, the third-order source −z·f2 − (9/4)·f1 is the sum of the p part sig1·cos θ and the f part sig3·P3, with the stated polynomials sig1 and sig3 in r. -/
theorem third_order_source_splits_into_p_and_f_parts (r x P3 f1 P2 u w f2 sig1 sig3 : ℝ) (hr : 0 < r) (eP3 : P3 = (5 * x ^ 3 - 3 * x) / 2)
    (ef1 : f1 = (-(r + r ^ 2 / 2)) * x) (eP2 : P2 = (3 * x ^ 2 - 1) / 2)
    (eu : u = (-81) / 16 + 3 * r ^ 2 / 4 + r ^ 3 / 4 + r ^ 4 / 24)
    (ew : w = 5 * r ^ 2 / 8 + 5 * r ^ 3 / 12 + r ^ 4 / 12) (ef2 : f2 = u + w * P2)
    (esig1 : sig1 = 117 * r / 16 + 9 * r ^ 2 / 8 - r ^ 3 - 5 * r ^ 4 / 12 - 3 * r ^ 5 / 40)
    (esig3 : sig3 = (-3) * r ^ 3 / 8 - r ^ 4 / 4 - r ^ 5 / 20) :
    (-r) * x * f2 - 9 / 4 * f1 = sig1 * x + sig3 * P3 := by
  subst esig3 esig1 ef2 ew eu eP2 ef1 eP3
  ring

end SourceTermsOfThePerturbationEquations
